import Mathlib

/-!
# Bias of a wafer diameter scan for a bowl-shaped film

A film on a wafer of radius R has thickness t₀[1 + a(r/R)²] at radius r, with a > 0. A diameter scan has n equally spaced, equally weighted sites, and its end sites lie at r = pR. The bias B is the scan mean of the thickness minus its area mean over the whole wafer. In units of a·t₀ it is p²(n + 1)/(3(n − 1)) − 1/2, where the first term is the scan mean of (r/R)² and 1/2 is the area mean.

The site errors are independent, with zero mean and standard deviation σ, so the scan mean has the standard error σ/√n. For the comparison of bias with this error, y is the number of sites treated as continuous, m is the value of y at which the bias vanishes, and κ = 1/2 − p²/3. The function √y(y − m)/(y − 1) is then B/(σ/√y) multiplied by −σ/(κ·a·t₀).
-/

open Real

namespace BiasOfAWaferDiameterScan

/-- The bias in units of a·t₀ is the sum of the area-weight term −1/6, the edge-exclusion term −(1 − p²)/3 and the finite-site term 2p²/(3(n − 1)). -/
theorem scan_bias_eq_area_weight_add_exclusion_add_finite_sites (p n : ℝ) (hp : 0 < p) (hn : 0 < n) (hne : 3 * (n - 1) ≠ 0) :
    p ^ 2 * (n + 1) / (3 * (n - 1)) - 1 / 2 = (-1) / 6 - (1 - p ^ 2) / 3 + 2 * p ^ 2 / (3 * (n - 1)) := by
  grind

/-- The bias in units of a·t₀ equals −(1/2 − p²/3) times (n − n₀)/(n − 1), where n₀ = (3 + 2p²)/(3 − 2p²) is the number of sites that gives zero bias. -/
theorem scan_bias_factored_at_zero_bias_site_number (p n : ℝ) (hp : 0 < p) (hn : 0 < n) (hne : 3 * (n - 1) ≠ 0) (hne1 : n - 1 ≠ 0)
    (hne2 : 3 - 2 * p ^ 2 ≠ 0) :
    p ^ 2 * (n + 1) / (3 * (n - 1)) - 1 / 2 = (-(1 / 2 - p ^ 2 / 3)) * (n - (3 + 2 * p ^ 2) / (3 - 2 * p ^ 2)) / (n - 1) := by
  grind

/-- At the zero-bias site number m, the scaled ratio of bias to standard error, √y(y − m)/(y − 1), has the derivative √m/(m − 1) with respect to the site number y. -/
theorem deriv_scaled_bias_to_error_ratio_at_zero_bias (m : ℝ) (hm : 0 < m) (hne : m - 1 ≠ 0) :
    deriv (fun y ↦ √y * (y - m) / (y - 1)) m = √m / (m - 1) := by
  have hder : HasDerivAt (fun y ↦ √y * (y - m) / (y - 1)) _ m :=
    (((hasDerivAt_id' _).sqrt (by positivity)).fun_mul ((hasDerivAt_id' _).sub_const m)).fun_div ((hasDerivAt_id' _).sub_const 1) (by positivity)
  rw [hder.deriv]
  field_simp
  ring

end BiasOfAWaferDiameterScan
